import Mathlib

/-!
# Width and fields in the one-site model of an avalanching p⁺n junction

A one-sided p⁺n junction of area A, permittivity ε and uniform donor density N carries a steady avalanche current I. Electrons are generated at x = 0, where the field is fixed at Eₘ, and drift at constant velocity v to the depletion edge x = W, where the field vanishes. The one-site model puts their whole charge, of magnitude Q = IW/v, on a plane at x = W/2.

With q the elementary charge and W₀ = εEₘ/(qN) the width at breakdown onset, the theorems use the reduced current j = I/(qNvA) and the reduced width w = W/W₀. By Gauss's law, the field in units of Eₘ is 1 − x/W₀ before the site and jumps upward by Q/(εAEₘ) = jw across it. The theorems are algebraic identities assuming w = 1/(1 − j), j > 0 and j ≠ 1; the model itself requires j < 1/2.
-/

open Real

namespace WidthAndFieldsInTheOne

/-- The reduced width w = 1/(1 − j) satisfies w − jw = 1, the condition that the field vanishes at the edge of the layer. -/
theorem reduced_width_satisfies_edge_condition (j w : ℝ) (hj : 0 < j) (hne : 1 - j ≠ 0) (ew : w = 1 / (1 - j)) :
    w - j * w = 1 := by
  subst ew
  field_simp

/-- For w = 1/(1 − j), the field just before the site in units of Eₘ, 1 − w/2, equals (1 − 2j)/(2(1 − j)). -/
theorem field_just_before_midpoint_site (j w : ℝ) (hj : 0 < j) (hne : 1 - j ≠ 0) (hne1 : 2 * (1 - j) ≠ 0) (ew : w = 1 / (1 - j)) :
    1 - w / 2 = (1 - 2 * j) / (2 * (1 - j)) := by
  subst ew
  field_simp
  ring

/-- For w = 1/(1 − j), the field just behind the site in units of Eₘ, 1 − w/2 + jw, equals 1/(2(1 − j)). -/
theorem field_just_behind_midpoint_site (j w : ℝ) (hj : 0 < j) (hne : 1 - j ≠ 0) (hne1 : 2 * (1 - j) ≠ 0) (ew : w = 1 / (1 - j)) :
    1 - w / 2 + j * w = 1 / (2 * (1 - j)) := by
  subst ew
  field_simp
  ring

end WidthAndFieldsInTheOne
